import Mathlib

/-!
# Sandars–Beck hyperfine parameters and a stray factor 2/3 in the spin term

A point nuclear dipole acts, to first order, on one open shell (l≥1) of Dirac electrons in a central potential. The electronic vector of this hyperfine interaction equals, per electron, the Sandars–Beck operator a₀₁l + a₁₂D + a₁₀s, with D = 3n(n·s)−s and n the radial unit vector. The parameters follow from matching matrix elements, which contain radial integrals X ∝ ∫(P′Q+Q′P)/r² dr (P, Q: large and small components). Nonrelativistically X₋=(l+1)a, X₊=−la and X₀=a/2, where a ∝ ⟨r⁻³⟩.

In the theorems, ll is the orbital quantum number l and kp the Dirac quantum number κ. The integrals ym, yp, y0 are X₋ (within j=l−½), X₊ (within j=l+½) and X₀ (between these subshells). Further, b01 and b12 are a₀₁ and a₁₂, and bw is the wrong p₁/₂ hyperfine constant obtained with the spin term ⅔a₁₀s.
-/

open Real

namespace SandarsBeckHyperfineParametersAndA

/-- For the subshell j = l + ½, where κ = −l − 1, the general expressions for a₀₁ and a₁₂ satisfy the matching equation with a₁₀ eliminated: (2κ − 1)a₀₁ + (3/2)a₁₂ = [4κX₊ − (2κ − 1)X₀]/(2κ + 1). -/
theorem parameters_satisfy_reduced_matching_equation_upper_subshell (ll ym yp y0 b01 b12 kp : ℝ) (hll : 0 < ll) (hne : 2 * kp + 1 ≠ 0)
    (eb01 : b01 = 2 * (ll * ym - (ll + 1) * yp + y0) / (2 * ll + 1) ^ 2)
    (eb12 : b12 = 2 * (2 * ll * (2 * ll + 3) * ym + 2 * (ll + 1) * (2 * ll - 1) * yp - (2 * ll - 1) * (2 * ll + 3) * y0) / (3 * (2 * ll + 1) ^ 2))
    (ekp : kp = (-ll) - 1) :
    (2 * kp - 1) * b01 + 3 / 2 * b12 = (4 * kp * yp - (2 * kp - 1) * y0) / (2 * kp + 1) := by
  subst ekp eb12 eb01
  field_simp
  ring

/-- At l = 1 the general expression for the orbital parameter a₀₁ reduces to (2/9)(X₋ − 2X₊ + X₀). -/
theorem orbital_parameter_of_p_shell (ym yp y0 : ℝ) :
    2 * (1 * ym - (1 + 1) * yp + y0) / (2 * 1 + 1) ^ 2 = 2 / 9 * (ym - 2 * yp + y0) := by
  ring

/-- At l = 1 the general expression for the spin-dipolar parameter a₁₂ reduces to (2/27)(10X₋ + 4X₊ − 5X₀). -/
theorem spin_dipolar_parameter_of_p_shell (ym yp y0 : ℝ) :
    2 * (2 * 1 * (2 * 1 + 3) * ym + 2 * (1 + 1) * (2 * 1 - 1) * yp - (2 * 1 - 1) * (2 * 1 + 3) * y0) / (3 * (2 * 1 + 1) ^ 2) = 2 / 27 * (10 * ym + 4 * yp - 5 * y0) := by
  ring

/-- At l = 1 the general expression for the spin parameter a₁₀ reduces to −(4/27)(X₋ + 4X₊ + 4X₀). -/
theorem spin_parameter_of_p_shell (ym yp y0 : ℝ) :
    (-4) * (1 ^ 2 * ym + (1 + 1) ^ 2 * yp + 2 * 1 * (1 + 1) * y0) / (3 * (2 * 1 + 1) ^ 2) = (-4) / 27 * (ym + 4 * yp + 4 * y0) := by
  ring

/-- With the nonrelativistic values X₋ = l + 1, X₊ = −l and X₀ = ½, in units of a, the expression for a₀₁ equals 1 for every l > 0. -/
theorem orbital_parameter_at_nonrelativistic_integrals (ll : ℝ) (hll : 0 < ll) :
    2 * (ll * (ll + 1) - (ll + 1) * (-ll) + 1 / 2) / (2 * ll + 1) ^ 2 = 1 := by
  field_simp
  ring

/-- With the nonrelativistic values X₋ = l + 1, X₊ = −l and X₀ = ½, in units of a, the expression for a₁₂ equals 1 for every l > 0. -/
theorem spin_dipolar_parameter_at_nonrelativistic_integrals (ll : ℝ) (hll : 0 < ll) :
    2 * (2 * ll * (2 * ll + 3) * (ll + 1) + 2 * (ll + 1) * (2 * ll - 1) * (-ll) - (2 * ll - 1) * (2 * ll + 3) * (1 / 2)) / (3 * (2 * ll + 1) ^ 2) = 1 := by
  field_simp
  ring

/-- With the nonrelativistic values X₋ = l + 1, X₊ = −l and X₀ = ½, in units of a, the expression for a₁₀ is zero for every l > 0. -/
theorem spin_parameter_vanishes_at_nonrelativistic_integrals (ll : ℝ) (hll : 0 < ll) :
    (-4) * (ll ^ 2 * (ll + 1) + (ll + 1) ^ 2 * (-ll) + 2 * ll * (ll + 1) * (1 / 2)) / (3 * (2 * ll + 1) ^ 2) = 0 := by
  ring

/-- With the p-shell parameters inserted, the wrong p₁/₂ constant (4/3)a₀₁ + (4/3)a₁₂ − (2/9)a₁₀, which carries the stray factor 2/3 in its spin term, equals (4/3)X₋ − (4/243)(X₋ + 4X₊ + 4X₀). -/
theorem wrong_p_half_constant_in_dirac_integrals (ym yp y0 bw : ℝ)
    (ebw : bw = 4 / 3 * (2 * (1 * ym - (1 + 1) * yp + y0) / (2 * 1 + 1) ^ 2) + 4 / 3 * (2 * (2 * 1 * (2 * 1 + 3) * ym + 2 * (1 + 1) * (2 * 1 - 1) * yp - (2 * 1 - 1) * (2 * 1 + 3) * y0) / (3 * (2 * 1 + 1) ^ 2)) - 2 / 9 * ((-4) * (1 ^ 2 * ym + (1 + 1) ^ 2 * yp + 2 * 1 * (1 + 1) * y0) / (3 * (2 * 1 + 1) ^ 2))) :
    bw = 4 / 3 * ym - 4 / 243 * (ym + 4 * yp + 4 * y0) := by
  subst ebw
  ring

end SandarsBeckHyperfineParametersAndA
